import Mathlib

/-!
# Skipper CCD readout: output variance and best number of samples

A skipper CCD reads M pixels through one amplifier, averaging N nondestructive samples of duration tₛ per charge packet. Sample errors have zero mean and are independent of each other and of the charge. Readout starts right after clearing, and shifts take no time. Each packet collects Poisson dark charge at a constant rate until it reaches the amplifier. With charge in electrons, the pixel-averaged output variance is V(N) = s₁²/N + NDτ. For real N > 0 it is least at N* = s₁/√(Dτ), with value V*, and V = V* cosh(ln(N/N*)).

In the theorems, sa is the single-sample rms noise s₁, sd the dark rate D per pixel, and st the mean wait added per sample, τ = (M − 1)tₛ/2. Further, z is N, xa is s₁², xb is Dτ, vs is V*, and ns is N*. All are positive.
-/

open Real

namespace SkipperCcdReadoutOutputVarianceAnd

/-- At the sample number N* = s₁/√(Dτ), the output variance s₁²/N + NDτ equals 2s₁√(Dτ). -/
theorem variance_at_best_sample_number (sa sd st : ℝ) (hsa : 0 < sa) (hsd : 0 < sd) (hst : 0 < st) :
    sa ^ 2 / (sa / √(sd * st)) + sa / √(sd * st) * sd * st = 2 * sa * √(sd * st) := by
  field_simp
  rw [Real.sq_sqrt (by positivity)]
  ring

/-- With V* = 2s₁√(Dτ) and N* = s₁/√(Dτ), the single-sample variance s₁² equals V*N*/2. -/
theorem single_sample_variance_from_optimum (sa sd st : ℝ) (hsa : 0 < sa) (hsd : 0 < sd) (hst : 0 < st) :
    2 * sa * √(sd * st) * (sa / √(sd * st)) / 2 = sa ^ 2 := by
  field_simp

/-- Going from N to N + 1 samples changes the output variance by Dτ − s₁²/[N(N + 1)]. -/
theorem variance_change_from_one_more_sample (z xa xb : ℝ) (hz : 0 < z) (hxa : 0 < xa) (hxb : 0 < xb) :
    xa / (z + 1) + xb * (z + 1) - (xa / z + xb * z) = xb - xa / (z * (z + 1)) := by
  field_simp
  ring

/-- For V = V* cosh(ln(N/N*)), N* times the derivative of ln V with respect to N*, at fixed N and V*, equals −tanh(ln(N/N*)). -/
theorem log_variance_sensitivity_to_best_sample_number (z vs ns : ℝ) (hz : 0 < z) (hvs : 0 < vs) (hns : 0 < ns) :
    ns * deriv (fun ns ↦ log (vs * cosh (log (z / ns)))) ns = -tanh (log (z / ns)) := by
  have hder : HasDerivAt (fun ns ↦ log (vs * cosh (log (z / ns)))) _ ns :=
    ((((hasDerivAt_const _ z).fun_div (hasDerivAt_id' _) (by positivity)).log (by positivity)).cosh.const_mul vs).log (by positivity)
  rw [hder.deriv]
  simp only [Real.sinh_eq, Real.cosh_eq, Real.tanh_eq_sinh_div_cosh]
  field_simp
  ring

end SkipperCcdReadoutOutputVarianceAnd
